import Mathlib

/-!
# Strain-induced spin terms of a Γ6 band under an S4 operation

In a crystal with point group Td, strain can couple the spin and the wave vector of a Γ6 band. Two expressions for this coupling, one with shear strains and one with diagonal strains, are compared before and after the S4 operation (x, y, z) → (−y, x, −z).

The axes are the cubic axes. kx, ky, kz are the components of the wave vector, and exx, eyy, ezz, exy, eyz, exz those of the symmetric strain tensor, so exy is half the engineering shear. sx, sy, sz stand for the Pauli matrices σ_x, σ_y, σ_z and are treated as real numbers.

The operation is taken to act as k → (−ky, kx, −kz), s → (sy, −sx, sz), exx ↔ eyy, ezz → ezz, exy → −exy, exz → eyz and eyz → −exz.
-/

open Real

namespace StrainInducedSpinTermsOfA

/-- The expression that couples the shear strains to spin and wave vector is unchanged when the S4 operation acts on all three together. -/
theorem shear_strain_spin_term_invariant_under_s4 (exy eyz exz sx sy sz kx ky kz : ℝ) :
    sx * (exy * ky - exz * kz) + sy * (eyz * kz - exy * kx) + sz * (exz * kx - eyz * ky) = sy * ((-exy) * kx - eyz * (-kz)) + (-sx) * ((-exz) * (-kz) - (-exy) * (-ky)) + sz * (eyz * (-ky) - (-exz) * kx) := by
  ring

/-- The expression that couples differences of the diagonal strains to the products sx kx, sy ky and sz kz is unchanged when the S4 operation acts on strain, spin and wave vector together. -/
theorem diagonal_strain_spin_term_invariant_under_s4 (exx eyy ezz sx sy sz kx ky kz : ℝ) :
    sx * kx * (eyy - ezz) + sy * ky * (ezz - exx) + sz * kz * (exx - eyy) = sy * (-ky) * (exx - ezz) + (-sx) * kx * (ezz - eyy) + sz * (-kz) * (eyy - exx) := by
  ring

end StrainInducedSpinTermsOfA
